import Mathlib

/-!
# Precipitate coarsening: growth rate and solute balance

Spherical compound precipitates of fixed composition coarsen in a matrix with several solutes. Diffusion is quasi-steady, the interface is in local equilibrium with isotropic energy γ, stress is absent, and both phases have the same constant molar volume V. Precipitate fraction and supersaturation are small.

A precipitate of radius z grows at the rate dz/dt = (av/z)(1/zs − 1/z), where t is time and zs is the critical radius. The coefficient is av = 2γV/Λ, with Λ = ΔCᵀM⁻¹ΔC, where ΔC is the precipitate composition minus the equilibrium matrix composition and M is the mobility matrix.

For one solute, ce is its equilibrium mole fraction in the matrix and cb its mole fraction in the precipitates. The precipitate fraction is f at the moment considered and fe in the final state, where the matrix is at ce.
-/

open Real

namespace PrecipitateCoarseningGrowthRateAndSolute

/-- With the growth law inserted for dz/dt, the product 3z²·dz/dt equals 3·av·(z/zs − 1). -/
theorem three_radius_sq_mul_growth_rate (z zs av : ℝ) (hz : 0 < z) (hzs : 0 < zs) (hav : 0 < av) :
    3 * z ^ 2 * (av / z) * (1 / zs - 1 / z) = 3 * av * (z / zs - 1) := by
  field_simp

/-- If the total amount of a solute is the same as in the final state, its mole fraction in the matrix exceeds the equilibrium value ce by (cb − ce)(fe − f)/(1 − f). -/
theorem matrix_excess_from_solute_balance (ce cb f fe : ℝ) (hce : 0 < ce) (hcb : 0 < cb) (hf : 0 < f) (hfe : 0 < fe)
    (hne : 1 - f ≠ 0) :
    ((1 - fe) * ce + fe * cb - f * cb) / (1 - f) - ce = (cb - ce) * (fe - f) / (1 - f) := by
  field_simp
  ring

end PrecipitateCoarseningGrowthRateAndSolute
